import Mathlib

/-!
# Fourier coefficients of the interstitial step function

In the augmented-plane-wave method, a three-dimensional periodic crystal with unit-cell volume Om contains non-overlapping muffin-tin spheres. The step function θ is 0 inside the spheres and 1 between them. Its Fourier coefficient at a reciprocal lattice vector G is the cell average of θ(r)·exp(−iG·r). Let q = |G| > 0. A sphere of radius Rs centred at τ contributes to this coefficient the phase factor exp(−iG·τ) times the real amplitude −(4π·Rs³/Om)·j₁(x)/x. Here x = q·Rs, and j₁(x) = (sin x − x·cos x)/x² is the spherical Bessel function of order one. The numerator of j₁ can be written as √(1 + x²)·sin(x − arctan x), so x − arctan x is the phase of its oscillation. These expressions are taken as given; the theorems prove one algebra step and one calculus step concerning them.
-/

open Real

namespace FourierCoefficientsOfTheInterstitialStep

/-- For positive q, Rs and Om, the amplitude −(4π·Rs³/Om)·j₁(q·Rs)/(q·Rs) of one sphere, with j₁ written out in sine and cosine, equals (4π/Om)·[Rs·cos(q·Rs)/q² − sin(q·Rs)/q³]. -/
theorem sphere_amplitude_as_inverse_square_and_inverse_cube_terms (q Rs Om : ℝ) (hq : 0 < q) (hRs : 0 < Rs) (hOm : 0 < Om) :
    (-(4 * π * Rs ^ 3 / Om)) * (sin (q * Rs) - q * Rs * cos (q * Rs)) / (q * Rs) ^ 3 = 4 * π / Om * (Rs * cos (q * Rs) / q ^ 2 - sin (q * Rs) / q ^ 3) := by
  field_simp
  ring

/-- For x > 0, the derivative of the phase x − arctan x with respect to x is x²/(1 + x²). -/
theorem derivative_of_oscillation_phase (x : ℝ) (hx : 0 < x) :
    deriv (fun x ↦ x - arctan x) x = x ^ 2 / (1 + x ^ 2) := by
  have hder : HasDerivAt (fun x ↦ x - arctan x) _ x :=
    (hasDerivAt_id' _).fun_sub (hasDerivAt_id' _).arctan
  rw [hder.deriv]
  field_simp
  ring

end FourierCoefficientsOfTheInterstitialStep
